import Mathlib

/-!
# High-energy electron tail in a uniform field and the mean free path

Electrons in isotropic, parabolic upper valleys of GaAs are driven by a uniform field E. Each collision, with constant mean free path λ, randomises the direction and emits one phonon. The stationary occupation has Legendre components f₀, f₁, f₂, …; primes denote d/dε. In the theorems, en is the kinetic energy ε, wv the phonon energy ħω, and av is a = qEλ, with q the elementary charge. For small δ = ħω/a and η = a/ε, the leading-order tail is f₀ ∝ exp(−ε/Θ), with Θ = a²/(3ħω). Signals proportional to f₀ at two energies separated by dv = Δε then have a ratio whose logarithm is linear in (E₀/E)², with slope bv = B = 3ħωΔε/(qE₀λ)². Here E₀ is a reference field, and ev is the force qE₀. Finally, kv is a positive scale factor κ.
-/

open Real

namespace HighEnergyElectronTailInA

/-- For f₀ = exp(−3ħωε/a²), the two-term expression f₁ = −a f₀′ gives f₁/f₀ = 3ħω/a = 3δ. -/
theorem first_legendre_component_of_exponential_tail (en av wv : ℝ) (hen : 0 < en) (hav : 0 < av) (hwv : 0 < wv) :
    (-av) * deriv (fun en ↦ exp ((-3) * wv * en / av ^ 2)) en / exp ((-3) * wv * en / av ^ 2) = 3 * wv / av := by
  have hder : HasDerivAt (fun en ↦ exp ((-3) * wv * en / av ^ 2)) _ en :=
    (((hasDerivAt_id' _).const_mul ((-3) * wv)).div_const (av ^ 2)).exp
  rw [hder.deriv]
  field_simp

/-- For f₀ = exp(−3ħωε/a²) and f₁ = 3δf₀, the leading-order expression f₂ = −(2a/3)(f₁′ − f₁/(2ε)) gives f₂/f₀ = 6δ² + δη. -/
theorem second_legendre_component_of_exponential_tail (en av wv : ℝ) (hen : 0 < en) (hav : 0 < av) (hwv : 0 < wv) :
    (-(2 * av / 3)) * (deriv (fun en ↦ 3 * wv / av * exp ((-3) * wv * en / av ^ 2)) en - 3 * wv / av * exp ((-3) * wv * en / av ^ 2) / (2 * en)) / exp ((-3) * wv * en / av ^ 2) = 6 * (wv / av) ^ 2 + wv / av * (av / en) := by
  have hder : HasDerivAt (fun en ↦ 3 * wv / av * exp ((-3) * wv * en / av ^ 2)) _ en :=
    (((hasDerivAt_id' _).const_mul ((-3) * wv)).div_const (av ^ 2)).exp.const_mul (3 * wv / av)
  rw [hder.deriv]
  field_simp
  ring

/-- For f₀ = exp(−3ħωε/a²) and f₂ = (6δ² + ħω/ε)f₀, the combination a(f₂′ + 3f₂/(2ε))/f₀ equals −18δ³ + 6δ²η + δη²/2. -/
theorem derivative_combination_of_second_legendre_component (en av wv : ℝ) (hen : 0 < en) (hav : 0 < av) (hwv : 0 < wv) :
    av * (deriv (fun en ↦ (6 * (wv / av) ^ 2 + wv / en) * exp ((-3) * wv * en / av ^ 2)) en / exp ((-3) * wv * en / av ^ 2) + 3 * (6 * (wv / av) ^ 2 + wv / en) / (2 * en)) = (-18) * (wv / av) ^ 3 + 6 * (wv / av) ^ 2 * (av / en) + wv / av * (av / en) ^ 2 / 2 := by
  have hder : HasDerivAt (fun en ↦ (6 * (wv / av) ^ 2 + wv / en) * exp ((-3) * wv * en / av ^ 2)) _ en :=
    (((hasDerivAt_const _ wv).fun_div (hasDerivAt_id' _) (by positivity)).const_add (6 * (wv / av) ^ 2)).fun_mul (((hasDerivAt_id' _).const_mul ((-3) * wv)).div_const (av ^ 2)).exp
  rw [hder.deriv]
  field_simp
  ring

/-- At fixed ħω, Δε and B, the inferred mean free path λ = √(3ħωΔε/B)/(qE₀) has the logarithmic derivative d ln λ/d ln(qE₀) = −1. -/
theorem mean_free_path_log_derivative_in_reference_force_eq_neg_one (wv bv ev dv : ℝ) (hwv : 0 < wv) (hbv : 0 < bv) (hev : 0 < ev) (hdv : 0 < dv) :
    ev * deriv (fun ev ↦ log (√(3 * wv * dv / bv) / ev)) ev = -1 := by
  have hder : HasDerivAt (fun ev ↦ log (√(3 * wv * dv / bv) / ev)) _ ev :=
    ((hasDerivAt_const _ (√(3 * wv * dv / bv))).fun_div (hasDerivAt_id' _) (by positivity)).log (by positivity)
  rw [hder.deriv]
  field_simp
  ring

/-- Replacing a by κa and ħω by κ²ħω, with κ > 0, leaves the energy scale Θ = a²/(3ħω) of the tail unchanged. -/
theorem tail_energy_scale_invariant_under_joint_rescaling (av wv kv : ℝ) (hav : 0 < av) (hwv : 0 < wv) (hkv : 0 < kv) :
    (kv * av) ^ 2 / (3 * kv ^ 2 * wv) = av ^ 2 / (3 * wv) := by
  field_simp

end HighEnergyElectronTailInA
